import Mathlib

/-!
# Steady hydrogen coverage during silicon growth from silane

Polysilicon grows from silane on a surface with N equivalent sites per unit area. The hydrogen coverage x is the fraction of sites carrying an H atom. Silane adsorbs at the rate Fs(1 − x)² per unit area, where F is the incident flux and s the bare-surface sticking probability. Each adsorbed molecule leaves four H atoms. Desorption removes k_d·N·x H atoms per unit area and time, with k_d the desorption rate constant.

The dimensionless number a = 4Fs/(k_d·N) is the hydrogen supply to a bare surface divided by the loss from a full one. The hydrogen balance reads dx/dt = k_d·[a(1 − x)² − x], with t the time, so a(1 − x)² − x is the net rate of change of coverage in units of k_d. A steady coverage satisfies a(1 − x)² = x, that is, a = x/(1 − x)².
-/

open Real

namespace SteadyHydrogenCoverageDuringSiliconGrowth

/-- For positive a and x, the net rate a(1 − x)² − x equals the quadratic ax² − (1 + 2a)x + a. -/
theorem net_coverage_rate_as_quadratic (a x : ℝ) (ha : 0 < a) (hx : 0 < x) :
    a * (1 - x) ^ 2 - x = a * x ^ 2 - (1 + 2 * a) * x + a := by
  ring

/-- For a > 0, the coverage x = (1 + 2a − √(1 + 4a))/(2a) satisfies the steady hydrogen balance a(1 − x)² = x. -/
theorem coverage_formula_solves_steady_balance (a : ℝ) (ha : 0 < a) :
    a * (1 - (1 + 2 * a - √(1 + 4 * a)) / (2 * a)) ^ 2 = (1 + 2 * a - √(1 + 4 * a)) / (2 * a) := by
  grind

/-- For a > 0, the two roots (1 + 2a ∓ √(1 + 4a))/(2a) of the steady balance have product 1. -/
theorem steady_balance_roots_product_eq_one (a : ℝ) (ha : 0 < a) :
    (1 + 2 * a - √(1 + 4 * a)) / (2 * a) * ((1 + 2 * a + √(1 + 4 * a)) / (2 * a)) = 1 := by
  grind

/-- For a > 0, the derivative of the net rate a(1 − x)² − x with respect to the coverage x equals −√(1 + 4a) at the steady coverage (1 + 2a − √(1 + 4a))/(2a). -/
theorem net_rate_slope_at_steady_coverage (a : ℝ) (ha : 0 < a) :
    deriv (fun x ↦ a * (1 - x) ^ 2 - x) ((1 + 2 * a - √(1 + 4 * a)) / (2 * a)) = -√(1 + 4 * a) := by
  have hder : HasDerivAt (fun x ↦ a * (1 - x) ^ 2 - x) _ ((1 + 2 * a - √(1 + 4 * a)) / (2 * a)) :=
    ((((hasDerivAt_id' _).const_sub 1).fun_pow 2).const_mul a).fun_sub (hasDerivAt_id' _)
  rw [hder.deriv]
  grind

/-- For a positive coverage x ≠ 1, the quantity 1 + 4a, with a replaced by its steady-state expression x/(1 − x)², equals (1 + x)²/(1 − x)². -/
theorem one_add_four_a_in_terms_of_coverage (x : ℝ) (hx : 0 < x) (hne : (1 - x) ^ 2 ≠ 0) :
    1 + 4 * x / (1 - x) ^ 2 = (1 + x) ^ 2 / (1 - x) ^ 2 := by
  grind

end SteadyHydrogenCoverageDuringSiliconGrowth
